import Mathlib

/-!
# Slow-wave velocity of a wide strip line over conducting silicon

A metal strip of width ww lies on silicon nitride (thickness Bb, relative permittivity e1) over silicon (thickness Hh, relative permittivity e2) on a ground plane. The metals are perfect conductors, the layers are uniform and nonmagnetic, and edge fields are neglected. The wavenumber along the line is kk, the vacuum wavenumber ω/c is kz, and m0 and ez are the vacuum permeability and permittivity. The transverse wavenumbers obey q_r² = e1·kz² − kk² in the nitride and q_s² = e2·kz² − kk² in the silicon. Matching the fields at the interface gives the dispersion relation

(q_r/e1)·tan(q_r·Bb) + (q_s/e2)·tan(q_s·Hh) = 0.

Tr and Ts stand for tan(q_r·Bb)/(q_r·Bb) and tan(q_s·Hh)/(q_s·Hh). The theorems are algebraic identities in independent positive real variables, although in conducting silicon e2 is complex, and with it kk, Tr and Ts.
-/

open Real

namespace SlowWaveVelocityOfAWide

/-- For given positive factors Tr and Ts, the value kk²/kz² = (Bb·Tr + Hh·Ts)/(Bb·Tr/e1 + Hh·Ts/e2) satisfies the dispersion relation written as (e1 − kk²/kz²)·Bb·Tr/e1 + (e2 − kk²/kz²)·Hh·Ts/e2 = 0. -/
theorem weighted_effective_permittivity_satisfies_dispersion_relation (e1 e2 Hh Bb Tr Ts : ℝ) (he1 : 0 < e1) (he2 : 0 < e2) (hHh : 0 < Hh) (hBb : 0 < Bb)
    (hTr : 0 < Tr) (hTs : 0 < Ts) :
    (e1 - (Bb * Tr + Hh * Ts) / (Bb * Tr / e1 + Hh * Ts / e2)) * Bb * Tr / e1 + (e2 - (Bb * Tr + Hh * Ts) / (Bb * Tr / e1 + Hh * Ts / e2)) * Hh * Ts / e2 = 0 := by
  field_simp
  ring

/-- With each tangent replaced by its argument, the left side of the dispersion relation, q_r²·Bb/e1 + q_s²·Hh/e2, equals kz²·(Bb + Hh) − kk²·(Bb/e1 + Hh/e2). -/
theorem thin_layer_dispersion_expression_regrouped (kk e1 e2 Hh Bb kz : ℝ) (hkk : 0 < kk) (he1 : 0 < e1) (he2 : 0 < e2) (hHh : 0 < Hh)
    (hBb : 0 < Bb) (hkz : 0 < kz) :
    (e1 * kz ^ 2 - kk ^ 2) * Bb / e1 + (e2 * kz ^ 2 - kk ^ 2) * Hh / e2 = kz ^ 2 * (Bb + Hh) - kk ^ 2 * (Bb / e1 + Hh / e2) := by
  field_simp
  ring

/-- The thin-layer expression for kk²/kz², (Bb + Hh)/(Bb/e1 + Hh/e2), equals e1·(1 + Hh/Bb)/(1 + η). Here η = Hh·e1/(Bb·e2) is the ratio of the voltage across the silicon to that across the nitride. -/
theorem thin_layer_effective_permittivity_in_terms_of_voltage_ratio (e1 e2 Hh Bb : ℝ) (he1 : 0 < e1) (he2 : 0 < e2) (hHh : 0 < Hh) (hBb : 0 < Bb) :
    (Bb + Hh) / (Bb / e1 + Hh / e2) = e1 * (1 + Hh / Bb) / (1 + Hh * e1 / (Bb * e2)) := by
  field_simp

/-- The inductance per unit length of the whole stack, L = m0·(Bb + Hh)/ww, times the capacitance per unit length of the nitride alone, C = e1·ez·ww/Bb, equals m0·ez·e1·(1 + Hh/Bb), independent of the strip width. -/
theorem stack_inductance_times_nitride_capacitance (e1 Hh Bb m0 ez ww : ℝ) (he1 : 0 < e1) (hHh : 0 < Hh) (hBb : 0 < Bb) (hm0 : 0 < m0)
    (hez : 0 < ez) (hww : 0 < ww) :
    m0 * (Bb + Hh) / ww * (e1 * ez * ww / Bb) = m0 * ez * e1 * (1 + Hh / Bb) := by
  field_simp

end SlowWaveVelocityOfAWide
